import Mathlib

/-!
# Thin-film ellipsometry: dependence of the linear signal on the film permittivity

An ellipsometer measures the ratio ρ = r_p/r_s of two reflection coefficients. Light of wavelength λ arrives obliquely from vacuum on a homogeneous film of thickness d on a substrate; all media are isotropic and nonmagnetic. The background result, not proved here, is that to first order in d/λ, and when neither bare-substrate coefficient vanishes, ln(ρ/ρ₀) = −iG·X. Here ρ₀ is the bare-substrate ratio, G contains no film property, and X = d·(e − 1)(e − es)/e.

In the theorems, e is the relative permittivity of the film and es that of the substrate. Both are real and positive (transparent film, transparent substrate). The theorems concern the permittivity factor X/d = (e − 1)(e − es)/e, through which the film's permittivity enters the linear signal.
-/

open Real

namespace ThinFilmEllipsometryDependenceOfThe

/-- For positive e and es, the factor (e − 1)(e − es)/e takes the same value when the film permittivity e is replaced by es/e. -/
theorem permittivity_factor_same_for_e_and_es_div_e (e es : ℝ) (he : 0 < e) (hes : 0 < es) :
    (e - 1) * (e - es) / e = (es / e - 1) * (es / e - es) / (es / e) := by
  field_simp
  ring

/-- For positive e and es, the derivative of the factor (e − 1)(e − es)/e with respect to the film permittivity e, at fixed substrate permittivity es, is 1 − es/e². -/
theorem deriv_permittivity_factor_wrt_film_permittivity (e es : ℝ) (he : 0 < e) (hes : 0 < es) :
    deriv (fun e ↦ (e - 1) * (e - es) / e) e = 1 - es / e ^ 2 := by
  have hder : HasDerivAt (fun e ↦ (e - 1) * (e - es) / e) _ e :=
    (((hasDerivAt_id' _).sub_const 1).fun_mul ((hasDerivAt_id' _).sub_const es)).fun_div (hasDerivAt_id' _) (by positivity)
  rw [hder.deriv]
  field_simp
  ring

end ThinFilmEllipsometryDependenceOfThe
